import Mathlib

/-!
# Mode density and local-field factors for an ion emitting in a dielectric

An electric-dipole emitter such as Eu³⁺, with fixed frequency and transition dipole, sits in an isotropic, transparent, nonmagnetic, dispersionless host of refractive index n. Its emission rate is proportional to n times the squared local-field factor.

With cl the vacuum speed of light, a volume Vol is taken to hold Vol·(n·w/cl)³/(3π²) modes up to angular frequency w; modes is this count's derivative with respect to w.

Lv = (n² + 2)/3 is the host's virtual-cavity local-field factor. For an ion centred in a subwavelength sphere of index p, G = 3n²/(2n² + p²) is the macroscopic field inside divided by the outer field, and Lp = (p² + 2)/3 is the sphere's virtual-cavity factor.

The logarithmic slope of the emission rate, d ln(rate)/d ln n, is taken as sAe = (2n² + 5)/(2n² + 1) for an empty cavity and 1 + 4p²/(2n² + p²) for the sphere at fixed p.
-/

open Real

namespace ModeDensityAndLocalFieldFactors

/-- Differentiating the mode count with respect to angular frequency gives the density of modes Vol·n³·w²/(π²·cl³). -/
theorem mode_density_in_dielectric (n w cl Vol modes : ℝ) (hn : 0 < n) (hw : 0 < w) (hcl : 0 < cl) (hVol : 0 < Vol)
    (emodes : modes = deriv (fun w ↦ Vol * (n * w / cl) ^ 3 / (3 * π ^ 2)) w) :
    modes = Vol * n ^ 3 * w ^ 2 / (π ^ 2 * cl ^ 3) := by
  subst emodes
  have hder : HasDerivAt (fun w ↦ Vol * (n * w / cl) ^ 3 / (3 * π ^ 2)) _ w :=
    (((((hasDerivAt_id' _).const_mul n).div_const cl).fun_pow 3).const_mul Vol).div_const (3 * π ^ 2)
  rw [hder.deriv]
  ring

/-- When the sphere has the same index as the host, the product of its field ratio and its virtual-cavity factor equals the bulk virtual-cavity factor Lv. -/
theorem index_matched_sphere_gives_bulk_virtual_cavity_factor (n Lv : ℝ) (hn : 0 < n) (eLv : Lv = (n ^ 2 + 2) / 3) :
    3 * n ^ 2 / (2 * n ^ 2 + n ^ 2) * ((n ^ 2 + 2) / 3) = Lv := by
  subst eLv
  field_simp
  ring

/-- For a sphere of index 1, the expression for the logarithmic slope of the emission rate with respect to the host index equals the empty-cavity slope sAe. -/
theorem sphere_slope_at_unit_index_eq_empty_cavity_slope (n sAe : ℝ) (hn : 0 < n) (esAe : sAe = (2 * n ^ 2 + 5) / (2 * n ^ 2 + 1)) :
    1 + 4 * 1 ^ 2 / (2 * n ^ 2 + 1 ^ 2) = sAe := by
  subst esAe
  field_simp
  ring

/-- The total local-field factor G·Lp of an ion in a sphere of index p, within a host of index n, equals n²(p² + 2)/(2n² + p²). -/
theorem total_local_field_factor_in_sphere (n p G Lp : ℝ) (hn : 0 < n) (hp : 0 < p) (eG : G = 3 * n ^ 2 / (2 * n ^ 2 + p ^ 2))
    (eLp : Lp = (p ^ 2 + 2) / 3) :
    G * Lp = n ^ 2 * (p ^ 2 + 2) / (2 * n ^ 2 + p ^ 2) := by
  subst eLp eG
  ring

end ModeDensityAndLocalFieldFactors
